import Mathlib

/-!
# Peak time and plume build-up for diffusion with drift and decay

A tracer is released at a point in an unbounded carrier moving uniformly at constant speed v. It diffuses by Fick's law with constant coefficient D and decays with time constant τ. A detector rests at distance r from the source; kap is the inverse length κ = √(v²/(4D²) + 1/(Dτ)).

For a single puff, dd is the dimension of space (any positive real in the theorem), and tpk is the time at which the detector signal peaks; its formula is taken as a hypothesis. It is compared with the time t₀ = r/(2Dκ).

For a constant source in three dimensions, t is the time since switching on, and wm and wp are w₋ = r/(2√(Dt)) − κ√(Dt) and w₊ = r/(2√(Dt)) + κ√(Dt). They appear in the fraction of the steady concentration reached, F = ½[erfc w₋ + exp(2κr) erfc w₊], which is not proved here.
-/

open Real

namespace PeakTimeAndPlumeBuildUp

/-- For positive D, r, κ and dimension dd, the peak time tpk = r²/(D(dd + √(dd² + 4κ²r²))) divided by t₀ = r/(2Dκ) equals 2κr/(dd + √(dd² + 4κ²r²)). -/
theorem peak_time_ratio_to_t0 (D r kap dd tpk : ℝ) (hD : 0 < D) (hr : 0 < r) (hkap : 0 < kap) (hdd : 0 < dd)
    (etpk : tpk = r ^ 2 / (D * (dd + √(dd ^ 2 + 4 * kap ^ 2 * r ^ 2)))) :
    tpk / (r / (2 * D * kap)) = 2 * kap * r / (dd + √(dd ^ 2 + 4 * kap ^ 2 * r ^ 2)) := by
  subst etpk
  field_simp

/-- For positive t, D, r and κ, the arguments w± = r/(2√(Dt)) ± κ√(Dt) of the complementary error functions satisfy w₊² − w₋² = 2κr, independently of the time t. -/
theorem erfc_arguments_difference_of_squares (t D r kap wm wp : ℝ) (ht : 0 < t) (hD : 0 < D) (hr : 0 < r) (hkap : 0 < kap)
    (ewm : wm = r / (2 * √(D * t)) - kap * √(D * t))
    (ewp : wp = r / (2 * √(D * t)) + kap * √(D * t)) :
    wp ^ 2 - wm ^ 2 = 2 * kap * r := by
  subst ewp ewm
  field_simp
  ring

end PeakTimeAndPlumeBuildUp
